import Mathlib

/-!
# Paired bromine on Si(100) dimers and SiBr₂ desorption

Brominated Si(100) is modelled as identical, non-interacting dimers in equilibrium, each with two sites that are empty or hold one Br atom. One atom on a dimer has energy ε, two have 2ε+w. SiBr₂ desorbs at a rate proportional to the fraction of doubly occupied (paired) dimers.

At temperature T and bromine chemical potential μ, z = exp[(μ−ε)/(k_B·T)] is the weight of each singly occupied state, qs = exp[−w/(k_B·T)] the pairing weight, and Zs = 1+2z+qs·z² one dimer's grand partition function. Dz = qs·z²/Zs is the pair probability, and thz = (z+qs·z²)/Zs the coverage (fraction of occupied sites).

At a given coverage th, with Ss = √(1+4(qs−1)·th·(1−th)), the pair fraction is Ds = th−2·th·(1−th)/(1+Ss), and the reaction order ∂ln(rate)/∂ln(th) at fixed temperature is 1+1/Ss. These two formulas are taken as given here.
-/

open Real

namespace PairedBromineOnSiDimersAnd

/-- Half of z times the derivative of ln Zs with respect to z, at fixed pairing weight, equals the coverage thz. -/
theorem coverage_from_log_partition_derivative (z qs Zs thz : ℝ) (hz : 0 < z) (hqs : 0 < qs) (eZs : Zs = 1 + 2 * z + qs * z ^ 2)
    (ethz : thz = (z + qs * z ^ 2) / Zs) :
    z * deriv (fun z ↦ log (1 + 2 * z + qs * z ^ 2)) z / 2 = thz := by
  subst ethz eZs
  have hder : HasDerivAt (fun z ↦ log (1 + 2 * z + qs * z ^ 2)) _ z :=
    ((((hasDerivAt_id' _).const_mul 2).const_add 1).fun_add (((hasDerivAt_id' _).fun_pow 2).const_mul qs)).log (by positivity)
  rw [hder.deriv]
  ring

/-- The pairing weight qs times the derivative of ln Zs with respect to qs, at fixed z, equals the pair probability Dz. -/
theorem pair_probability_from_log_partition_derivative (z qs Zs Dz : ℝ) (hz : 0 < z) (hqs : 0 < qs) (eZs : Zs = 1 + 2 * z + qs * z ^ 2)
    (eDz : Dz = qs * z ^ 2 / Zs) :
    qs * deriv (fun qs ↦ log (1 + 2 * z + qs * z ^ 2)) qs = Dz := by
  subst eDz eZs
  have hder : HasDerivAt (fun qs ↦ log (1 + 2 * z + qs * z ^ 2)) _ qs :=
    (((hasDerivAt_id' _).mul_const (z ^ 2)).const_add (1 + 2 * z)).log (by positivity)
  rw [hder.deriv]
  ring

/-- The probability 1/Zs that a dimer is empty equals 1 − 2·thz + Dz. -/
theorem empty_dimer_probability_from_coverage_and_pairs (z qs Zs Dz thz : ℝ) (hz : 0 < z) (hqs : 0 < qs) (eZs : Zs = 1 + 2 * z + qs * z ^ 2)
    (eDz : Dz = qs * z ^ 2 / Zs) (ethz : thz = (z + qs * z ^ 2) / Zs) :
    1 - 2 * thz + Dz = 1 / Zs := by
  subst ethz eDz eZs
  field_simp
  ring

/-- The pair probability Dz times the empty-dimer probability 1 − 2·thz + Dz equals the pairing weight times the square of thz − Dz, the probability of one specified singly occupied state. -/
theorem pair_probability_coverage_relation (z qs Zs Dz thz : ℝ) (hz : 0 < z) (hqs : 0 < qs) (eZs : Zs = 1 + 2 * z + qs * z ^ 2)
    (eDz : Dz = qs * z ^ 2 / Zs) (ethz : thz = (z + qs * z ^ 2) / Zs) :
    Dz * (1 - 2 * thz + Dz) = qs * (thz - Dz) ^ 2 := by
  subst ethz eDz eZs
  field_simp
  ring

/-- For pairing weight 1, the formula for the pair fraction reduces to th², the value for randomly occupied sites. -/
theorem pair_fraction_eq_coverage_sq_at_unit_pairing_weight (th : ℝ) (hth : 0 < th) (hne : 1 + √(1 + 4 * (1 - 1) * th * (1 - th)) ≠ 0) :
    th - 2 * th * (1 - th) / (1 + √(1 + 4 * (1 - 1) * th * (1 - th))) = th ^ 2 := by
  simp
  ring

/-- The pair fraction Ds divided by the coverage th equals (Ss − 1 + 2·th)/(1 + Ss). -/
theorem pair_fraction_to_coverage_ratio (qs th Ss Ds : ℝ) (hqs : 0 < qs) (hth : 0 < th) (hne : 1 + Ss ≠ 0)
    (eSs : Ss = √(1 + 4 * (qs - 1) * th * (1 - th)))
    (eDs : Ds = th - 2 * th * (1 - th) / (1 + Ss)) :
    Ds / th = (Ss - 1 + 2 * th) / (1 + Ss) := by
  subst eDs eSs
  field_simp
  ring

/-- At half coverage, the expression 1 + 1/Ss for the reaction order equals 1 + 1/√qs. -/
theorem reaction_order_formula_at_half_coverage (qs : ℝ) (hqs : 0 < qs) (hne : √(1 + 4 * (qs - 1) * (1 / 2) * (1 - 1 / 2)) ≠ 0) :
    1 + 1 / √(1 + 4 * (qs - 1) * (1 / 2) * (1 - 1 / 2)) = 1 + 1 / √qs := by
  ring

/-- At half coverage, the formula for the pair fraction gives √qs/(2(1 + √qs)). -/
theorem pair_fraction_at_half_coverage (qs : ℝ) (hqs : 0 < qs) (hne : 1 + √(1 + 4 * (qs - 1) * (1 / 2) * (1 - 1 / 2)) ≠ 0) :
    1 / 2 - 2 * (1 / 2) * (1 - 1 / 2) / (1 + √(1 + 4 * (qs - 1) * (1 / 2) * (1 - 1 / 2))) = √qs / (2 * (1 + √qs)) := by
  field_simp
  ring

end PairedBromineOnSiDimersAnd
